import Mathlib

/-!
# Mean square displacement of a bound dopant–vacancy pair in a diamond-structure crystal

A substitutional dopant in a crystal of diamond structure with cubic lattice constant a holds a vacancy on a nearest-neighbour site. The pair stays bound. Dopant and vacancy swap sites at rate w (exchange), and the vacancy passes to each of the three other nearest neighbours of the dopant at rate r (reorientation). Events are memoryless, and the rates are the same on both sublattices and for all bond directions.

X is the displacement of the dopant since time zero, u the vector from dopant to vacancy, and t the time. ds2 = 3a²/16 is the squared nearest-neighbour distance, kap = 2w + 4r is the relaxation rate of the mean ⟨X·u⟩, and Qt is the value of this mean at time t.
-/

open Real

namespace MeanSquareDisplacementOfABound

/-- The closed expression for the mean ⟨X·u⟩ satisfies its rate equation: its time derivative equals −kap·Qt − w·ds2. -/
theorem displacement_bond_correlation_satisfies_rate_equation (a w r t ds2 kap Qt : ℝ) (ha : 0 < a) (hw : 0 < w) (hr : 0 < r) (ht : 0 < t)
    (eds2 : ds2 = 3 * a ^ 2 / 16) (ekap : kap = 2 * w + 4 * r)
    (eQt : Qt = (-w) * ds2 / kap * (1 - exp ((-kap) * t))) :
    deriv (fun t ↦ (-w) * (3 * a ^ 2 / 16) / (2 * w + 4 * r) * (1 - exp ((-(2 * w + 4 * r)) * t))) t = (-kap) * Qt - w * ds2 := by
  subst eQt ekap eds2
  have hder : HasDerivAt (fun t ↦ (-w) * (3 * a ^ 2 / 16) / (2 * w + 4 * r) * (1 - exp ((-(2 * w + 4 * r)) * t))) _ t :=
    (((hasDerivAt_id' _).const_mul (-(2 * w + 4 * r))).exp.const_sub 1).const_mul ((-w) * (3 * a ^ 2 / 16) / (2 * w + 4 * r))
  rw [hder.deriv]
  field_simp
  ring

/-- The closed expression for the mean square displacement ⟨X²⟩ of the dopant satisfies its rate equation: its time derivative equals 2w·Qt + w·ds2. -/
theorem mean_square_displacement_satisfies_rate_equation (a w r t ds2 kap Qt : ℝ) (ha : 0 < a) (hw : 0 < w) (hr : 0 < r) (ht : 0 < t)
    (eds2 : ds2 = 3 * a ^ 2 / 16) (ekap : kap = 2 * w + 4 * r)
    (eQt : Qt = (-w) * ds2 / kap * (1 - exp ((-kap) * t))) :
    deriv (fun t ↦ w * (3 * a ^ 2 / 16) * (4 * r * t / (2 * w + 4 * r) + 2 * w / (2 * w + 4 * r) ^ 2 * (1 - exp ((-(2 * w + 4 * r)) * t)))) t = 2 * w * Qt + w * ds2 := by
  subst eQt ekap eds2
  have hder : HasDerivAt (fun t ↦ w * (3 * a ^ 2 / 16) * (4 * r * t / (2 * w + 4 * r) + 2 * w / (2 * w + 4 * r) ^ 2 * (1 - exp ((-(2 * w + 4 * r)) * t)))) _ t :=
    ((((hasDerivAt_id' _).const_mul (4 * r)).div_const (2 * w + 4 * r)).fun_add ((((hasDerivAt_id' _).const_mul (-(2 * w + 4 * r))).exp.const_sub 1).const_mul (2 * w / (2 * w + 4 * r) ^ 2))).const_mul (w * (3 * a ^ 2 / 16))
  rw [hder.deriv]
  field_simp
  ring

/-- With the reorientation rate set to zero, the expression for the mean square displacement of the dopant reduces to (ds2/2)(1 − exp(−2wt)). -/
theorem mean_square_displacement_for_exchange_alone (a w t ds2 : ℝ) (ha : 0 < a) (hw : 0 < w) (ht : 0 < t) (hne : 2 * w + 4 * 0 ≠ 0)
    (hne1 : (2 * w + 4 * 0) ^ 2 ≠ 0) (eds2 : ds2 = 3 * a ^ 2 / 16) :
    w * (3 * a ^ 2 / 16) * (4 * 0 * t / (2 * w + 4 * 0) + 2 * w / (2 * w + 4 * 0) ^ 2 * (1 - exp ((-(2 * w + 4 * 0)) * t))) = ds2 / 2 * (1 - exp ((-2) * w * t)) := by
  subst eds2
  field_simp
  ring

/-- The mean square distance of the pair's midpoint from the initial dopant site, written as ⟨X²⟩ + ⟨X·u⟩ + ds2/4, has the time derivative −4r·Qt. -/
theorem deriv_midpoint_mean_square_eq_neg_four_r_mul_correlation (a w r t ds2 kap Qt : ℝ) (ha : 0 < a) (hw : 0 < w) (hr : 0 < r) (ht : 0 < t)
    (eds2 : ds2 = 3 * a ^ 2 / 16) (ekap : kap = 2 * w + 4 * r)
    (eQt : Qt = (-w) * ds2 / kap * (1 - exp ((-kap) * t))) :
    deriv (fun t ↦ w * (3 * a ^ 2 / 16) * (4 * r * t / (2 * w + 4 * r) + 2 * w / (2 * w + 4 * r) ^ 2 * (1 - exp ((-(2 * w + 4 * r)) * t))) + (-w) * (3 * a ^ 2 / 16) / (2 * w + 4 * r) * (1 - exp ((-(2 * w + 4 * r)) * t)) + 3 * a ^ 2 / 16 / 4) t = (-4) * r * Qt := by
  subst eQt ekap eds2
  have hder : HasDerivAt (fun t ↦ w * (3 * a ^ 2 / 16) * (4 * r * t / (2 * w + 4 * r) + 2 * w / (2 * w + 4 * r) ^ 2 * (1 - exp ((-(2 * w + 4 * r)) * t))) + (-w) * (3 * a ^ 2 / 16) / (2 * w + 4 * r) * (1 - exp ((-(2 * w + 4 * r)) * t)) + 3 * a ^ 2 / 16 / 4) _ t :=
    ((((((hasDerivAt_id' _).const_mul (4 * r)).div_const (2 * w + 4 * r)).fun_add ((((hasDerivAt_id' _).const_mul (-(2 * w + 4 * r))).exp.const_sub 1).const_mul (2 * w / (2 * w + 4 * r) ^ 2))).const_mul (w * (3 * a ^ 2 / 16))).fun_add ((((hasDerivAt_id' _).const_mul (-(2 * w + 4 * r))).exp.const_sub 1).const_mul ((-w) * (3 * a ^ 2 / 16) / (2 * w + 4 * r)))).add_const (3 * a ^ 2 / 16 / 4)
  rw [hder.deriv]
  field_simp
  ring

end MeanSquareDisplacementOfABound
